import Mathlib

/-!
# Strain and charge at an electrode surface: capacitor, elastic sphere and adsorbed layer

An electrode surface is charged and stretched. Charges, capacitances and surface energies are per reference (unstrained) area.

Capacitor with fixed plate spacing and permittivity: q is the charge, x the area strain, c0 the capacitance at x = 0, Uv a held potential. The capacitance is c0·(1 + x).

Cubic crystal under equal strain along its axes: here x is the linear strain, and a11 and a12 are the elastic constants C₁₁ and C₁₂.

Free, linearly elastic sphere under its own surface stress: Ks is the bulk modulus, rs the unstrained radius, fs the surface stress. Where the charge y varies, the surface stress is fs + s·y, so fs is its value at y = 0 and s its constant derivative with respect to y.

Adsorbed layer of equivalent, non-interacting sites, one electron each: t is the occupied fraction, qf the charge that fills the layer, w = RT/F.
-/

open Real

namespace StrainAndChargeAtAnElectrode

/-- For the capacitor, the derivative of the potential with respect to area strain at fixed q, plus the charge per actual area divided by the capacitance per reference area, is zero. -/
theorem capacitor_strain_response_zero_at_fixed_actual_charge_density (q x c0 : ℝ) (hq : 0 < q) (hx : 0 < x) (hc0 : 0 < c0) :
    deriv (fun x ↦ q / (c0 * (1 + x))) x + q / (1 + x) / (c0 * (1 + x)) = 0 := by
  have hder : HasDerivAt (fun x ↦ q / (c0 * (1 + x))) _ x :=
    (hasDerivAt_const _ q).fun_div (((hasDerivAt_id' _).const_add 1).const_mul c0) (by positivity)
  rw [hder.deriv]
  field_simp
  ring

/-- At held potential, the derivative of the capacitor's charge with respect to area strain equals q/(c0·(1 + x)²) times the capacitance c0·(1 + x), where q = c0·(1 + x)·Uv. -/
theorem capacitor_charge_uptake_at_held_potential (x c0 Uv : ℝ) (hx : 0 < x) (hc0 : 0 < c0) (hUv : 0 < Uv) :
    deriv (fun x ↦ c0 * (1 + x) * Uv) x = c0 * (1 + x) * Uv / (c0 * (1 + x) ^ 2) * c0 * (1 + x) := by
  have hder : HasDerivAt (fun x ↦ c0 * (1 + x) * Uv) _ x :=
    (((hasDerivAt_id' _).const_add 1).const_mul c0).mul_const Uv
  rw [hder.deriv]
  field_simp

/-- For equal linear strain x along the three cube axes, the elastic energy per volume of a cubic crystal equals half the bulk modulus (a11 + 2·a12)/3 times the square of the volume strain 3x. -/
theorem cubic_elastic_energy_eq_bulk_modulus_form (x a11 a12 : ℝ) (hx : 0 < x) (ha11 : 0 < a11) (ha12 : 0 < a12) :
    (3 * a11 + 6 * a12) * x ^ 2 / 2 = (a11 + 2 * a12) / 3 * (3 * x) ^ 2 / 2 := by
  ring

/-- At the area strain −4·fs/(3·Ks·rs), the surface stress term and the bulk elastic energy of the sphere add up to −2·fs²/(3·Ks·rs) per reference area. -/
theorem sphere_relaxation_energy_at_equilibrium_strain (fs Ks rs : ℝ) (hfs : 0 < fs) (hKs : 0 < Ks) (hrs : 0 < rs) :
    fs * ((-4) * fs / (3 * Ks * rs)) + rs / 3 * (Ks / 2) * (3 * ((-4) * fs / (3 * Ks * rs)) / 2) ^ 2 = (-2) * fs ^ 2 / (3 * Ks * rs) := by
  field_simp
  ring

/-- With surface stress fs + s·y, the derivative of the sphere's relaxation energy with respect to the charge y is s times the area strain −4·(fs + s·y)/(3·Ks·rs). -/
theorem charge_derivative_of_sphere_relaxation_energy (y fs Ks rs s : ℝ) (hy : 0 < y) (hfs : 0 < fs) (hKs : 0 < Ks) (hrs : 0 < rs) (hs : 0 < s) :
    deriv (fun y ↦ (-2) * (fs + s * y) ^ 2 / (3 * Ks * rs)) y = (-4) * (fs + s * y) * s / (3 * Ks * rs) := by
  have hder : HasDerivAt (fun y ↦ (-2) * (fs + s * y) ^ 2 / (3 * Ks * rs)) _ y :=
    (((((hasDerivAt_id' _).const_mul s).const_add fs).fun_pow 2).const_mul (-2)).div_const (3 * Ks * rs)
  rw [hder.deriv]
  ring

/-- For the adsorbed layer, the derivative of the potential term w·log(t/(1 − t)) with respect to the occupied fraction, divided by the full-layer charge qf, is w/(qf·t·(1 − t)). -/
theorem adsorbed_layer_potential_slope (w qf t : ℝ) (hw : 0 < w) (hqf : 0 < qf) (ht : 0 < t) (hne : 1 - t ≠ 0)
    (hne1 : qf * t * (1 - t) ≠ 0) :
    deriv (fun t ↦ w * log (t / (1 - t))) t / qf = w / (qf * t * (1 - t)) := by
  have hder : HasDerivAt (fun t ↦ w * log (t / (1 - t))) _ t :=
    (((hasDerivAt_id' _).fun_div ((hasDerivAt_id' _).const_sub 1) hne).log (by positivity)).const_mul w
  rw [hder.deriv]
  field_simp
  ring

end StrainAndChargeAtAnElectrode
